import Mathlib

/-!
# Mixing angle and overlap in the Heitler–London model of stretched H₂

Stretched H₂ is modelled by a Heitler–London singlet of normalized, undeformed 1s orbitals a and b on clamped nuclei A and B, in atomic units. Their overlap integral is ov; x and y are their values at the first electron's position. The second electron's conditional amplitude has components cos θ and sin θ along two orthonormal functions, and the kinetic part of the correlation potential is |∇θ|²/2. At zero overlap, tan θ = b/a.

On the bond axis between the nuclei, the coordinate z increases toward B and vanishes where a = b. With orbital exponents kA and kB (both 1 for hydrogen), fa = exp(−kA·z) and fb = exp(kB·z) are a and b divided by their common value at z = 0, and wr = fa·dfb/dz − fb·dfa/dz.
-/

open Real

namespace MixingAngleAndOverlapInThe

/-- On the bond axis, the zero-overlap angle θ = arctan(fb/fa) satisfies (dθ/dz)²/2 = wr²/(2(fa² + fb²)²). -/
theorem half_squared_angle_derivative_at_zero_overlap (z kA kB fa fb wr : ℝ) (hkA : 0 < kA) (hkB : 0 < kB) (efa : fa = exp ((-kA) * z))
    (efb : fb = exp (kB * z))
    (ewr : wr = fa * deriv (fun z ↦ exp (kB * z)) z - fb * deriv (fun z ↦ exp ((-kA) * z)) z) :
    (deriv (fun z ↦ arctan (exp (kB * z) / exp ((-kA) * z))) z) ^ 2 / 2 = wr ^ 2 / (2 * (fa ^ 2 + fb ^ 2) ^ 2) := by
  subst ewr efb efa
  have hder1 : HasDerivAt (fun z ↦ arctan (exp (kB * z) / exp ((-kA) * z))) _ z :=
    (((hasDerivAt_id' _).const_mul kB).exp.fun_div ((hasDerivAt_id' _).const_mul (-kA)).exp (by positivity)).arctan
  have hder2 : HasDerivAt (fun z ↦ exp (kB * z)) _ z :=
    ((hasDerivAt_id' _).const_mul kB).exp
  have hder3 : HasDerivAt (fun z ↦ exp ((-kA) * z)) _ z :=
    ((hasDerivAt_id' _).const_mul (-kA)).exp
  rw [hder1.deriv, hder2.deriv, hder3.deriv]
  field_simp

/-- With overlap ov, the squared components (x + ov·y)² and (1 − ov²)·y² of the unnormalized conditional amplitude add up to x² + y² + 2·ov·x·y, the electron density multiplied by 1 + ov². -/
theorem squared_components_sum_to_density_factor (ov x y : ℝ) (hov : 0 < ov) (hx : 0 < x) (hy : 0 < y) :
    (x + ov * y) ^ 2 + (1 - ov ^ 2) * y ^ 2 = x ^ 2 + y ^ 2 + 2 * ov * x * y := by
  ring

end MixingAngleAndOverlapInThe
